import Mathlib

/-!
# Slopes of the potential at the ends of a short transistor channel

In the depleted channel of an n-channel transistor in the subthreshold regime, the electrostatic potential p obeys p″ = (p − p_g)/w². Here p_g is the value that the gate would impose on a very long channel, the same at every position, and w is the natural length. The position x runs from the source at x = 0 to the drain at x = ll, so ll is the channel length. The difference p − p_g is a > 0 at the source and a + v at the drain, where v > 0 is the drain bias. The function of x in the theorems is the solution p − p_g for these boundary values, and its derivative with respect to x is the slope of the potential.
-/

open Real

namespace SlopesOfThePotentialAtThe

/-- At the source end of the channel, the slope of the potential is (a + v − a cosh(ll/w)) / (w sinh(ll/w)). -/
theorem potential_slope_at_source (w ll a v : ℝ) (hw : 0 < w) (hll : 0 < ll) (ha : 0 < a) (hv : 0 < v) :
    deriv (fun x ↦ (a * sinh ((ll - x) / w) + (a + v) * sinh (x / w)) / sinh (ll / w)) 0 = (a + v - a * cosh (ll / w)) / (w * sinh (ll / w)) := by
  have hder : HasDerivAt (fun x ↦ (a * sinh ((ll - x) / w) + (a + v) * sinh (x / w)) / sinh (ll / w)) _ 0 :=
    (((((hasDerivAt_id' _).const_sub ll).div_const w).sinh.const_mul a).fun_add (((hasDerivAt_id' _).div_const w).sinh.const_mul (a + v))).div_const (sinh (ll / w))
  rw [hder.deriv]
  simp
  ring

/-- At the drain end of the channel, the slope of the potential is ((a + v) cosh(ll/w) − a) / (w sinh(ll/w)). -/
theorem potential_slope_at_drain (w ll a v : ℝ) (hw : 0 < w) (hll : 0 < ll) (ha : 0 < a) (hv : 0 < v) :
    deriv (fun x ↦ (a * sinh ((ll - x) / w) + (a + v) * sinh (x / w)) / sinh (ll / w)) ll = ((a + v) * cosh (ll / w) - a) / (w * sinh (ll / w)) := by
  have hder : HasDerivAt (fun x ↦ (a * sinh ((ll - x) / w) + (a + v) * sinh (x / w)) / sinh (ll / w)) _ ll :=
    (((((hasDerivAt_id' _).const_sub ll).div_const w).sinh.const_mul a).fun_add (((hasDerivAt_id' _).div_const w).sinh.const_mul (a + v))).div_const (sinh (ll / w))
  rw [hder.deriv]
  simp
  ring

end SlopesOfThePotentialAtThe
